import Mathlib

/-!
# Growth speed of a dendrite tip under diffusion and surface energy

A metal dendrite grows by electrodeposition. Its tip collects ions like an isolated sphere of radius rs, by steady diffusion from an ideal dilute solution, and the liquid at its surface is in equilibrium with the metal. Ds is the ions' diffusion coefficient, cs their concentration far away, gs the constant surface energy per area, Vs the metal's molar volume. Bs = RT, and As = zFη is the driving energy per mole of metal, with ion charge number z and deposition overpotential η.

In units of RT, the surface cost per mole is q = 2·gs·Vs/(rs·Bs) and the driving energy is ep = As/Bs. The tip speed is q·(1 − exp(q − ep)) times Ds·cs·Bs/(2·gs). The theorems in rs use its small-overpotential form, with 1 − exp(q − ep) replaced by ep − q.
-/

open Real

namespace GrowthSpeedOfADendriteTip

/-- The derivative of the scaled tip speed q·(1 − exp(q − ep)) with respect to the surface cost q is 1 − (1 + q)·exp(q − ep). -/
theorem deriv_scaled_speed_wrt_surface_cost (q ep : ℝ) (hq : 0 < q) (hep : 0 < ep) :
    deriv (fun q ↦ q * (1 - exp (q - ep))) q = 1 - (1 + q) * exp (q - ep) := by
  have hder : HasDerivAt (fun q ↦ q * (1 - exp (q - ep))) _ q :=
    (hasDerivAt_id' _).fun_mul (((hasDerivAt_id' _).sub_const ep).exp.const_sub 1)
  rw [hder.deriv]
  ring

/-- The slope of the scaled tip speed, 1 − (1 + q)·exp(q − ep), has the derivative −(2 + q)·exp(q − ep) with respect to the surface cost q. -/
theorem deriv_scaled_speed_slope_wrt_surface_cost (q ep : ℝ) (hq : 0 < q) (hep : 0 < ep) :
    deriv (fun q ↦ 1 - (1 + q) * exp (q - ep)) q = (-(2 + q)) * exp (q - ep) := by
  have hder : HasDerivAt (fun q ↦ 1 - (1 + q) * exp (q - ep)) _ q :=
    (((hasDerivAt_id' _).const_add 1).fun_mul ((hasDerivAt_id' _).sub_const ep).exp).const_sub 1
  rw [hder.deriv]
  ring

/-- The derivative of the small-overpotential tip speed with respect to the tip radius is zero at the radius 4·gs·Vs/As. -/
theorem small_overpotential_speed_stationary_at_radius (gs Vs As Ds cs Bs : ℝ) (hgs : 0 < gs) (hVs : 0 < Vs) (hAs : 0 < As) (hDs : 0 < Ds)
    (hcs : 0 < cs) (hBs : 0 < Bs) :
    deriv (fun rs ↦ Ds * cs * Vs / rs * (As - 2 * gs * Vs / rs) / Bs) (4 * gs * Vs / As) = 0 := by
  have hder : HasDerivAt (fun rs ↦ Ds * cs * Vs / rs * (As - 2 * gs * Vs / rs) / Bs) _ (4 * gs * Vs / As) :=
    (((hasDerivAt_const _ (Ds * cs * Vs)).fun_div (hasDerivAt_id' _) (by positivity)).fun_mul (((hasDerivAt_const _ (2 * gs * Vs)).fun_div (hasDerivAt_id' _) (by positivity)).const_sub As)).div_const Bs
  rw [hder.deriv]
  field_simp
  ring

/-- At the tip radius 4·gs·Vs/As, the small-overpotential tip speed equals Ds·cs·As²/(8·gs·Bs). -/
theorem small_overpotential_speed_at_stationary_radius (gs Vs As Ds cs Bs : ℝ) (hgs : 0 < gs) (hVs : 0 < Vs) (hAs : 0 < As) (hDs : 0 < Ds)
    (hcs : 0 < cs) (hBs : 0 < Bs) :
    Ds * cs * Vs / (4 * gs * Vs / As) * (As - 2 * gs * Vs / (4 * gs * Vs / As)) / Bs = Ds * cs * As ^ 2 / (8 * gs * Bs) := by
  field_simp
  ring

end GrowthSpeedOfADendriteTip
